import Mathlib

/-!
# Algebraic steps in bounding the zeros of the matching polynomial, with the case of C₆₀

A graph's matching polynomial is its Hückel characteristic polynomial without the cycle terms; x is its variable. Suppose no vertex degree exceeds D ≥ 2, and put b = √(D−1), so D = b² + 1. For x ≥ 2b, the polynomial divided by that of the graph with one degree-D vertex deleted exceeds 2b − D/b. This helps confine the zeros to (−2b, 2b).

Define P0 = 1, P1 = x, and P2, P3, P4, P5 by P(j+1) = x·Pj − b²·P(j−1). If every degree equals D and no cycle has fewer than five vertices, the largest zero of the matching polynomial is at least the largest real zero of Q5 = x·P4 − D·P3. The C₆₀ skeleton is such a graph, with D = 3 and b = √2. The theorems establish algebraic identities related to these bounds.
-/

open Real

namespace AlgebraicStepsInBoundingTheZeros

/-- For b > 0, the expression 2b − D/b with D = b² + 1, which is the lower bound on the ratio at a vertex of degree D, equals (b² − 1)/b. -/
theorem ratio_bound_at_maximal_degree_eq (b : ℝ) (hb : 0 < b) :
    2 * b - (b ^ 2 + 1) / b = (b ^ 2 - 1) / b := by
  field_simp
  ring

/-- At x = 2b with b > 0, the ratio P5/P4 of the polynomials written out from the recurrence equals 6b/5, provided P4 is nonzero there. -/
theorem p5_div_p4_at_two_b (b : ℝ) (hb : 0 < b)
    (hne : 2 * b * (2 * b * (2 * b * (2 * b) - b ^ 2) - b ^ 2 * (2 * b)) - b ^ 2 * (2 * b * (2 * b) - b ^ 2) ≠ 0) :
    (2 * b * (2 * b * (2 * b * (2 * b * (2 * b) - b ^ 2) - b ^ 2 * (2 * b)) - b ^ 2 * (2 * b * (2 * b) - b ^ 2)) - b ^ 2 * (2 * b * (2 * b * (2 * b) - b ^ 2) - b ^ 2 * (2 * b))) / (2 * b * (2 * b * (2 * b * (2 * b) - b ^ 2) - b ^ 2 * (2 * b)) - b ^ 2 * (2 * b * (2 * b) - b ^ 2)) = 6 * b / 5 := by
  field_simp
  ring

/-- For positive x and b, with P2 to P5 given by the recurrence, Q5 = x·P4 − (b² + 1)·P3 equals P5 − P3. -/
theorem q5_eq_p5_sub_p3 (x b P2 P3 P4 P5 Q5 : ℝ) (hx : 0 < x) (hb : 0 < b) (eP2 : P2 = x * x - b ^ 2)
    (eP3 : P3 = x * P2 - b ^ 2 * x) (eP4 : P4 = x * P3 - b ^ 2 * P2)
    (eP5 : P5 = x * P4 - b ^ 2 * P3) (eQ5 : Q5 = x * P4 - (b ^ 2 + 1) * P3) :
    Q5 = P5 - P3 := by
  subst eQ5 eP5 eP4 eP3 eP2
  ring

/-- For degree D = 3 (b = √2) and x > 0, the recurrence gives P3 = x³ − 4x. -/
theorem p3_for_degree_three (x : ℝ) (hx : 0 < x) :
    x * (x * x - (√2) ^ 2) - (√2) ^ 2 * x = x ^ 3 - 4 * x := by
  simp
  ring

/-- For degree D = 3 (b = √2) and x > 0, the recurrence gives P4 = x⁴ − 6x² + 4. -/
theorem p4_for_degree_three (x : ℝ) (hx : 0 < x) :
    x * (x * (x * x - (√2) ^ 2) - (√2) ^ 2 * x) - (√2) ^ 2 * (x * x - (√2) ^ 2) = x ^ 4 - 6 * x ^ 2 + 4 := by
  simp
  ring

/-- For degree D = 3 (b = √2) and x > 0, Q5 = x·P4 − 3·P3 equals x⁵ − 9x³ + 16x. -/
theorem q5_for_degree_three (x : ℝ) (hx : 0 < x) :
    x * (x * (x * (x * x - (√2) ^ 2) - (√2) ^ 2 * x) - (√2) ^ 2 * (x * x - (√2) ^ 2)) - ((√2) ^ 2 + 1) * (x * (x * x - (√2) ^ 2) - (√2) ^ 2 * x) = x ^ 5 - 9 * x ^ 3 + 16 * x := by
  simp
  ring

/-- For degree D = 3 (b = √2) and x > 0, Q5 factors as x(x² − x − 4)(x² + x − 4). -/
theorem q5_factorization_for_degree_three (x : ℝ) (hx : 0 < x) :
    x * (x * (x * (x * x - (√2) ^ 2) - (√2) ^ 2 * x) - (√2) ^ 2 * (x * x - (√2) ^ 2)) - ((√2) ^ 2 + 1) * (x * (x * x - (√2) ^ 2) - (√2) ^ 2 * x) = x * (x ^ 2 - x - 4) * (x ^ 2 + x - 4) := by
  simp
  ring

end AlgebraicStepsInBoundingTheZeros
